import Mathlib

/-!
# Capture of trapped molecules at surface steps: step flux and mean stay

Straight parallel steps lie a distance L apart on a surface struck by a uniform flux J of gas molecules. A fraction al, the same everywhere, is trapped in a mobile state. Trapped molecules diffuse independently across the terrace with diffusion coefficient Dl until they desorb, at rate 1/tau, or touch a step from either side and chemisorb. The steps capture perfectly and never fill up. The diffusion length is l = √(Dl·tau), taken to be much larger than the atomic row spacing.

The position x is measured from the middle of a terrace, so the steps lie at x = ±L/2. In this model a molecule trapped at x reaches a step with probability px = cosh(x/l)/cosh(L/(2l)), and the steady number of trapped molecules per area is nx = al·J·tau·(1 − px). The theorems take these profiles as given.
-/

open Real

namespace CaptureOfTrappedMoleculesAtSurface

/-- The capture probability cosh(x/l)/cosh(L/(2l)) equals 1 at the step x = L/2. -/
theorem capture_probability_is_one_at_step (L l : ℝ) (hL : 0 < L) (hl : 0 < l) :
    cosh (L / 2 / l) / cosh (L / (2 * l)) = 1 := by
  field_simp

/-- Twice the diffusive flux into the edge x = L/2, that is −2·Dl times the x-derivative of the steady population there, equals 2·al·J·l·tanh(L/(2l)). The factor 2 counts the two symmetric edges of a terrace. -/
theorem twice_diffusive_flux_into_step_edge (L l al J tau Dl : ℝ) (hL : 0 < L) (hl : 0 < l) (hal : 0 < al) (hJ : 0 < J)
    (htau : 0 < tau) (eDl : Dl = l ^ 2 / tau) :
    (-2) * Dl * deriv (fun x ↦ al * J * tau * (1 - cosh (x / l) / cosh (L / (2 * l)))) (L / 2) = 2 * al * J * l * tanh (L / (2 * l)) := by
  subst eDl
  have hder : HasDerivAt (fun x ↦ al * J * tau * (1 - cosh (x / l) / cosh (L / (2 * l)))) _ (L / 2) :=
    ((((hasDerivAt_id' _).div_const l).cosh.div_const (cosh (L / (2 * l)))).const_sub 1).const_mul (al * J * tau)
  rw [hder.deriv]
  rw [Real.tanh_eq_sinh_div_cosh]
  field_simp

/-- For x > 0, the derivative of al·J·tau·(x − l·sinh(x/l)/cosh(L/(2l))) with respect to x is the steady population nx. -/
theorem antiderivative_of_steady_population (x L l al J tau px nx : ℝ) (hx : 0 < x) (hL : 0 < L) (hl : 0 < l) (hal : 0 < al)
    (hJ : 0 < J) (htau : 0 < tau) (epx : px = cosh (x / l) / cosh (L / (2 * l)))
    (enx : nx = al * J * tau * (1 - px)) :
    deriv (fun x ↦ al * J * tau * (x - l * sinh (x / l) / cosh (L / (2 * l)))) x = nx := by
  subst enx epx
  have hder : HasDerivAt (fun x ↦ al * J * tau * (x - l * sinh (x / l) / cosh (L / (2 * l)))) _ x :=
    ((hasDerivAt_id' _).fun_sub ((((hasDerivAt_id' _).div_const l).sinh.const_mul l).div_const (cosh (L / (2 * l))))).const_mul (al * J * tau)
  rw [hder.deriv]
  field_simp

/-- The change of al·J·tau·(x − l·sinh(x/l)/cosh(L/(2l))) from x = −L/2 to x = L/2, divided by the supply al·J·L, equals tau·(1 − (2l/L)·tanh(L/(2l))). This quotient of population and supply, both per length of step, is the mean stay of a trapped molecule. -/
theorem mean_stay_from_population_over_supply (L l al J tau : ℝ) (hL : 0 < L) (hl : 0 < l) (hal : 0 < al) (hJ : 0 < J) (htau : 0 < tau) :
    (al * J * tau * (L / 2 - l * sinh (L / 2 / l) / cosh (L / (2 * l))) - al * J * tau * ((-L) / 2 - l * sinh ((-L) / 2 / l) / cosh (L / (2 * l)))) / (al * J * L) = tau * (1 - 2 * l / L * tanh (L / (2 * l))) := by
  simp only [Real.sinh_eq, Real.cosh_eq, Real.tanh_eq_sinh_div_cosh]
  field_simp
  ring

end CaptureOfTrappedMoleculesAtSurface
